import Mathlib

/-!
# Small-signal admittance of a gated channel: charging profile, dielectric correction and trap capture

A uniform, trap-free electron sheet (length L, sheet resistance r) is grounded at one end, open at the other, and coupled locally to a gate by a lossless dielectric. Response at angular frequency ω is linear. Per area, cA is the dielectric capacitance, cB the quantum capacitance and c their series combination; b = cB/c. Vg is the gate signal; the Fermi level shifts by −q·vc (q: elementary charge). With x the distance from the contact divided by L, (Vg − vc)/Vg has the profile cosh(z(1 − x))/cosh z. Physically z = √(iωrcL²); the theorems take z real and positive.

For comparison, a trap captures nondegenerate band electrons (equilibrium density n, capture coefficient κ). Its equilibrium occupancy is p0, its emission rate κn(1 − p0)/p0, and eta = qφ/(k_BT), with φ the sheet's signal potential and T the temperature.
-/

open Real

namespace SmallSignalAdmittanceOfAGated

/-- For positive cA, cB, Vg and vc, with the sheet potential φ = (cA·Vg + cB·vc)/(cA + cB), the gate charge per area cA(Vg − φ) equals Vg − vc times the series combination of the dielectric and quantum capacitances. -/
theorem gate_charge_from_series_capacitance (cA cB Vg vc : ℝ) (hcA : 0 < cA) (hcB : 0 < cB) (hVg : 0 < Vg) (hvc : 0 < vc) :
    cA * (Vg - (cA * Vg + cB * vc) / (cA + cB)) = (Vg - vc) / (1 / cA + 1 / cB) := by
  field_simp
  ring

/-- For real z > 0, the profile cosh(z(1 − x))/cosh z equals 1 at the grounded contact x = 0. -/
theorem profile_equals_one_at_contact (z : ℝ) (hz : 0 < z) :
    cosh (z * (1 - 0)) / cosh z = 1 := by
  field_simp
  ring

/-- For real z > 0, the derivative of the profile with respect to x vanishes at the open end x = 1. -/
theorem profile_has_zero_slope_at_open_end (z : ℝ) (hz : 0 < z) :
    1 + deriv (fun x ↦ cosh (z * (1 - x)) / cosh z) 1 = 1 := by
  have hder : HasDerivAt (fun x ↦ cosh (z * (1 - x)) / cosh z) _ 1 :=
    (((hasDerivAt_id' _).const_sub 1).const_mul z).cosh.div_const (cosh z)
  rw [hder.deriv]
  norm_num

/-- For real z > 0, minus the derivative of the profile with respect to x at the contact, divided by z², equals tanh z / z, the expression for the channel's admittance per area divided by iωc. -/
theorem contact_slope_gives_tanh_z_over_z (z : ℝ) (hz : 0 < z) :
    (-deriv (fun x ↦ cosh (z * (1 - x)) / cosh z) 0) / z ^ 2 = tanh z / z := by
  have hder : HasDerivAt (fun x ↦ cosh (z * (1 - x)) / cosh z) _ 0 :=
    (((hasDerivAt_id' _).const_sub 1).const_mul z).cosh.div_const (cosh z)
  rw [hder.deriv]
  simp only [Real.sinh_eq, Real.cosh_eq, Real.tanh_eq_sinh_div_cosh]
  field_simp
  ring

/-- With a trap's occupancy held at p0 > 0, its capture rate minus its emission rate, in units of κn, has derivative 1 − p0 with respect to the reduced potential eta at eta = 0. -/
theorem net_capture_rate_slope_in_potential (p0 : ℝ) (hp0 : 0 < p0) :
    deriv (fun eta ↦ exp eta * (1 - p0) - (1 - p0) * p0 / p0) 0 = 1 - p0 := by
  have hder : HasDerivAt (fun eta ↦ exp eta * (1 - p0) - (1 - p0) * p0 / p0) _ 0 :=
    ((hasDerivAt_id' _).exp.mul_const (1 - p0)).sub_const ((1 - p0) * p0 / p0)
  rw [hder.deriv]
  norm_num

/-- The expression 1/(b·z coth z − (b − 1)) for the sheet's capacitance per area after correction for the dielectric, in units of cB, equals 1/(1 + b(z coth z − 1)), for positive real z and b and nonzero denominators. -/
theorem dielectric_corrected_capacitance_rearranged (z b : ℝ) (hz : 0 < z) (hb : 0 < b) (hne : b * z / tanh z - (b - 1) ≠ 0)
    (hne1 : 1 + b * (z / tanh z - 1) ≠ 0) :
    1 / (b * z / tanh z - (b - 1)) = 1 / (1 + b * (z / tanh z - 1)) := by
  ring

end SmallSignalAdmittanceOfAGated
